import Mathlib

/-!
# Steps toward the shallow bound state of a weak two-dimensional well

A particle of mass m moves in a plane in an attractive potential V vanishing for r > a. The coupling is lam = m|∫V d²r|/(πħ²). With ρ = r/a, a trial function equals 1 for ρ ≤ 1, 1 − (ln ρ)/l up to ρ = exp(l), and 0 beyond; l is the logarithm of its outer radius in units of a. Taken as given are its kinetic and potential integrals, 2π/l and −2π·lam (units ħ²/(2ma²)), and the integral of its square, π(exp(2l)−1−2l)/(2l²).

Write the bound-state energy as E = −(2ħ²/(ma²))·exp(−2γ−2L), with γ Euler's constant. The weak-coupling condition lam·L = 1/(1 + b1·lam + b2·lam² + …) is also taken as given. The shape constants b1 and b2 are the |V|-weighted means of u and u², where u(r) is the |V|-weighted mean of −ln(|r−r′|/a) over positions r′.
-/

open Real

namespace StepsTowardTheShallowBoundState

/-- For positive l and lam and nonzero denominators, the sum of the trial function's kinetic and potential integrals, divided by the integral of its square, equals −4l(lam·l − 1)/(exp(2l) − 1 − 2l). This is its mean energy in units of ħ²/(2ma²). -/
theorem trial_mean_energy_closed_form (l lam : ℝ) (hl : 0 < l) (hlam : 0 < lam)
    (hne : π * (exp (2 * l) - 1 - 2 * l) / (2 * l ^ 2) ≠ 0)
    (hne1 : exp (2 * l) - 1 - 2 * l ≠ 0) :
    (2 * π / l - 2 * π * lam) / (π * (exp (2 * l) - 1 - 2 * l) / (2 * l ^ 2)) = (-4) * l * (lam * l - 1) / (exp (2 * l) - 1 - 2 * l) := by
  field_simp
  ring

/-- For lam > 0, the derivative of (lam·l − 1)·exp(−2l) with respect to l, multiplied by exp(2l), vanishes at l = 1/lam + 1/2, so this function is stationary there. -/
theorem trial_energy_factor_stationary_at_chosen_l (lam : ℝ) (hlam : 0 < lam) :
    deriv (fun l ↦ (lam * l - 1) * exp ((-2) * l)) (1 / lam + 1 / 2) * exp (2 * (1 / lam + 1 / 2)) + 1 = 1 := by
  have hder : HasDerivAt (fun l ↦ (lam * l - 1) * exp ((-2) * l)) _ (1 / lam + 1 / 2) :=
    (((hasDerivAt_id' _).const_mul lam).sub_const 1).fun_mul ((hasDerivAt_id' _).const_mul (-2)).exp
  rw [hder.deriv]
  field_simp
  ring

/-- For lam > 0 and l = 1/lam + 1/2, the numerator 4l(lam·l − 1) of minus the trial energy equals 2 + lam. -/
theorem trial_energy_numerator_at_chosen_l (lam : ℝ) (hlam : 0 < lam) :
    4 * (1 / lam + 1 / 2) * (lam * (1 / lam + 1 / 2) - 1) = 2 + lam := by
  field_simp
  ring

/-- The expression 1/(1 + b1·lam + b2·lam²), the truncated weak-coupling form of lam·L, has derivative −b1 with respect to lam at lam = 0. -/
theorem eigenvalue_condition_first_order_coefficient_eq_neg_b1 (b1 b2 : ℝ) (hne : 1 + b1 * 0 + b2 * 0 ^ 2 ≠ 0) :
    deriv (fun lam ↦ 1 / (1 + b1 * lam + b2 * lam ^ 2)) 0 = -b1 := by
  have hder : HasDerivAt (fun lam ↦ 1 / (1 + b1 * lam + b2 * lam ^ 2)) _ 0 :=
    (hasDerivAt_const _ 1).fun_div ((((hasDerivAt_id' _).const_mul b1).const_add 1).fun_add (((hasDerivAt_id' _).fun_pow 2).const_mul b2)) (by positivity)
  rw [hder.deriv]
  ring

end StepsTowardTheShallowBoundState
